import Mathlib

/-!
# Two steps in deriving the anomalous thermal Hall conductivity

Independent electrons occupy nondegenerate bands with Berry curvature in two dimensions. Energies are measured from the chemical potential μ, and f is the Fermi function.

In linear response, the Hall heat current is a Kubo term plus an energy-magnetisation term, each summed over pairs of bands n, m. In the first theorem, a = ξₙ and b = ξₘ are the two band energies. Apart from a common factor, the explicit occupation f(ξₙ) has coefficient (a + b)²/4 in the Kubo term and (a² − b²)/4 + a(a − b)/2 in the magnetisation term; these coefficients are taken as given.

A second derivation differentiates the heat current along a confining wall with respect to temperature. In the second theorem, x is the electron's energy including the wall potential, th is the thermal energy k_BT, and f = 1/(exp(x/th) + 1).
-/

open Real

namespace TwoStepsInDerivingTheAnomalous

/-- For positive band energies a and b, the Kubo coefficient (a + b)²/4 and the magnetisation coefficient (a² − b²)/4 + a(a − b)/2 add up to a². -/
theorem kubo_and_magnetisation_coefficients_sum_to_energy_squared (a b : ℝ) (ha : 0 < a) (hb : 0 < b) :
    (a + b) ^ 2 / 4 + (a ^ 2 - b ^ 2) / 4 + a * (a - b) / 2 = a ^ 2 := by
  ring

/-- For positive energy x and positive thermal energy th, the derivative of the Fermi function with respect to th equals −x/th times its derivative with respect to x. -/
theorem fermi_temperature_derivative_from_energy_derivative (x th : ℝ) (hx : 0 < x) (hth : 0 < th) :
    deriv (fun th ↦ 1 / (exp (x / th) + 1)) th = (-(x / th)) * deriv (fun x ↦ 1 / (exp (x / th) + 1)) x := by
  have hder1 : HasDerivAt (fun th ↦ 1 / (exp (x / th) + 1)) _ th :=
    (hasDerivAt_const _ 1).fun_div (((hasDerivAt_const _ x).fun_div (hasDerivAt_id' _) (by positivity)).exp.add_const 1) (by positivity)
  have hder2 : HasDerivAt (fun x ↦ 1 / (exp (x / th) + 1)) _ x :=
    (hasDerivAt_const _ 1).fun_div (((hasDerivAt_id' _).div_const th).exp.add_const 1) (by positivity)
  rw [hder1.deriv, hder2.deriv]
  ring

end TwoStepsInDerivingTheAnomalous
